import Mathlib

/-!
# Cost per good bit of a memory array made with pitch-dividing passes

A model memory array is patterned in x interleaved passes, which divide the line pitch by x. Three premises are made. A wafer carries G·x bits, G being the count for one pass. A wafer costs C₀ + c·x, with base cost C₀ > 0 and cost c > 0 per pass, and failed arrays are paid for in full. An array survives each pass independently with probability exp(−Ls), where Ls > 0 is the constant loss exponent per pass, and is discarded if any pass fails.

With the cost ratio rs = c/C₀, the wafer cost in units of C₀ is 1 + rs·x. The wafer cost divided by the expected number of good bits is (C₀/G)·k(x), where k(x) = (1/x + rs)·exp(Ls·x) is the dimensionless cost per good bit. The number of passes x is treated as a positive real number, and log is the natural logarithm.
-/

open Real

namespace CostPerGoodBitOfA

/-- The derivative of the logarithm of the dimensionless cost per good bit with respect to the number of passes x equals Ls − 1/(x·(1 + rs·x)). -/
theorem deriv_log_cost_per_good_bit (x rs Ls : ℝ) (hx : 0 < x) (hrs : 0 < rs) (hLs : 0 < Ls) :
    deriv (fun x ↦ log ((1 / x + rs) * exp (Ls * x))) x = Ls - 1 / (x * (1 + rs * x)) := by
  have hder : HasDerivAt (fun x ↦ log ((1 / x + rs) * exp (Ls * x))) _ x :=
    ((((hasDerivAt_const _ 1).fun_div (hasDerivAt_id' _) (by positivity)).add_const rs).fun_mul ((hasDerivAt_id' _).const_mul Ls).exp).log (by positivity)
  rw [hder.deriv]
  field_simp
  ring

/-- With wafer costs in units of the base cost, x + 1 times the wafer cost for x passes equals x times the wafer cost for x + 1 passes, plus 1. -/
theorem cross_multiplied_wafer_costs_differ_by_one (x rs : ℝ) (hx : 0 < x) (hrs : 0 < rs) :
    (x + 1) * (1 + rs * x) = x * (1 + rs * (x + 1)) + 1 := by
  ring

end CostPerGoodBitOfA
